import Mathlib

/-!
# Kirk limit and capacitance of a depleted transistor collector

The collector of an n-p-n transistor, treated in one dimension, is fully depleted and free of holes. It extends from the base edge x = 0 to the subcollector edge x = w, with permittivity ep and uniform donor density Nd. Electrons cross it at constant velocity s with current density of magnitude Jc. q0 is the elementary charge, U the internal collector-base voltage (positive in reverse bias) and p the built-in potential; U + p drops across the collector. The field counts as positive from subcollector to base. Ns is the largest donor density giving full depletion at zero current for all voltages from Um upwards. Jms is the Kirk limit for doping Ns, the current density at which the field at the base edge vanishes. Current flows only under the emitter area ae; the collector-base junction has area ac.
-/

open Real

namespace KirkLimitAndCapacitanceOfA

/-- The derivative of the linear collector field with respect to x is minus the net charge density q0·Nd − Jc/s divided by the permittivity. -/
theorem deriv_collector_field_eq_neg_charge_density_div_permittivity (x w ep s Jc Nd q0 U p : ℝ) (hx : 0 < x) (hw : 0 < w) (hep : 0 < ep) (hs : 0 < s)
    (hJc : 0 < Jc) (hNd : 0 < Nd) (hq0 : 0 < q0) (hU : 0 < U) (hp : 0 < p) :
    deriv (fun x ↦ (U + p) / w + (q0 * Nd - Jc / s) * (w / 2 - x) / ep) x = (-(q0 * Nd - Jc / s)) / ep := by
  have hder : HasDerivAt (fun x ↦ (U + p) / w + (q0 * Nd - Jc / s) * (w / 2 - x) / ep) _ x :=
    ((((hasDerivAt_id' _).const_sub (w / 2)).const_mul (q0 * Nd - Jc / s)).div_const ep).const_add ((U + p) / w)
  rw [hder.deriv]
  ring

/-- With doping Ns, the field at the base edge is (U + Um + 2p)/w minus the current term Jc·w/(2·ep·s). -/
theorem field_at_base_edge (w ep s Jc q0 U Um p Ns : ℝ) (hw : 0 < w) (hep : 0 < ep) (hs : 0 < s) (hJc : 0 < Jc)
    (hq0 : 0 < q0) (hU : 0 < U) (hUm : 0 < Um) (hp : 0 < p)
    (eNs : Ns = 2 * ep * (Um + p) / (q0 * w ^ 2)) :
    (U + p) / w + (q0 * Ns - Jc / s) * (w / 2 - 0) / ep = (U + Um + 2 * p) / w - Jc * w / (2 * ep * s) := by
  subst eNs
  field_simp
  ring

/-- With doping Ns, the field at the subcollector edge is (U − Um)/w plus the current term Jc·w/(2·ep·s). -/
theorem field_at_subcollector_edge (w ep s Jc q0 U Um p Ns : ℝ) (hw : 0 < w) (hep : 0 < ep) (hs : 0 < s) (hJc : 0 < Jc)
    (hq0 : 0 < q0) (hU : 0 < U) (hUm : 0 < Um) (hp : 0 < p)
    (eNs : Ns = 2 * ep * (Um + p) / (q0 * w ^ 2)) :
    (U + p) / w + (q0 * Ns - Jc / s) * (w / 2 - w) / ep = (U - Um) / w + Jc * w / (2 * ep * s) := by
  subst eNs
  field_simp
  ring

/-- The Kirk limit divided by q0·s·Ns, the current density at which the electrons are as dense as the donors, equals 1 + (U + p)/(Um + p). -/
theorem kirk_limit_relative_to_doping_current (w ep s q0 U Um p Jms Ns : ℝ) (hw : 0 < w) (hep : 0 < ep) (hs : 0 < s) (hq0 : 0 < q0)
    (hU : 0 < U) (hUm : 0 < Um) (hp : 0 < p)
    (eJms : Jms = 2 * ep * s * (U + Um + 2 * p) / w ^ 2)
    (eNs : Ns = 2 * ep * (Um + p) / (q0 * w ^ 2)) :
    Jms / (q0 * s * Ns) = 1 + (U + p) / (Um + p) := by
  subst eNs eJms
  field_simp
  ring

/-- With doping Ns, minus the derivative of the base-side charge per area with respect to U at fixed current density is ep/w. This is the collector-base capacitance per area. -/
theorem capacitance_per_area_from_base_charge (w ep s Jc q0 U Um p : ℝ) (hw : 0 < w) (hep : 0 < ep) (hs : 0 < s) (hJc : 0 < Jc)
    (hq0 : 0 < q0) (hU : 0 < U) (hUm : 0 < Um) (hp : 0 < p) :
    -deriv (fun U ↦ (-ep) * ((U + p) / w + (q0 * (2 * ep * (Um + p) / (q0 * w ^ 2)) - Jc / s) * (w / 2 - 0) / ep)) U = ep / w := by
  have hder : HasDerivAt (fun U ↦ (-ep) * ((U + p) / w + (q0 * (2 * ep * (Um + p) / (q0 * w ^ 2)) - Jc / s) * (w / 2 - 0) / ep)) _ U :=
    ((((hasDerivAt_id' _).add_const p).div_const w).add_const ((q0 * (2 * ep * (Um + p) / (q0 * w ^ 2)) - Jc / s) * (w / 2 - 0) / ep)).const_mul (-ep)
  rw [hder.deriv]
  ring

/-- With doping Ns, the derivative of the base-side charge per area with respect to the current density at fixed voltage is w/(2s). This is the collector transit time. -/
theorem collector_transit_time_from_base_charge (w ep s Jc q0 U Um p : ℝ) (hw : 0 < w) (hep : 0 < ep) (hs : 0 < s) (hJc : 0 < Jc)
    (hq0 : 0 < q0) (hU : 0 < U) (hUm : 0 < Um) (hp : 0 < p) :
    deriv (fun Jc ↦ (-ep) * ((U + p) / w + (q0 * (2 * ep * (Um + p) / (q0 * w ^ 2)) - Jc / s) * (w / 2 - 0) / ep)) Jc = w / (2 * s) := by
  have hder : HasDerivAt (fun Jc ↦ (-ep) * ((U + p) / w + (q0 * (2 * ep * (Um + p) / (q0 * w ^ 2)) - Jc / s) * (w / 2 - 0) / ep)) _ Jc :=
    ((((((hasDerivAt_id' _).div_const s).const_sub (q0 * (2 * ep * (Um + p) / (q0 * w ^ 2)))).mul_const (w / 2 - 0)).div_const ep).const_add ((U + p) / w)).const_mul (-ep)
  rw [hder.deriv]
  field_simp
  ring

/-- At the Kirk limit, the junction capacitance ep·ac/w divided by the collector current Jms·ae equals the area ratio ac/ae times the transit time w/(2s), divided by U + Um + 2p. -/
theorem capacitance_per_current_at_kirk_limit (w ep s U Um p ac ae Jms : ℝ) (hw : 0 < w) (hep : 0 < ep) (hs : 0 < s) (hU : 0 < U)
    (hUm : 0 < Um) (hp : 0 < p) (hac : 0 < ac) (hae : 0 < ae)
    (eJms : Jms = 2 * ep * s * (U + Um + 2 * p) / w ^ 2) :
    ep * ac / w / (Jms * ae) = ac / ae * (w / (2 * s)) / (U + Um + 2 * p) := by
  subst eJms
  field_simp

/-- Inserting the Kirk limit for the voltage U into the expression J·w²/(2·ep·s) − Um − 2p, with J the current density, gives back U. -/
theorem voltage_recovered_from_kirk_limit (w ep s U Um p Jms : ℝ) (hw : 0 < w) (hep : 0 < ep) (hs : 0 < s) (hU : 0 < U)
    (hUm : 0 < Um) (hp : 0 < p) (eJms : Jms = 2 * ep * s * (U + Um + 2 * p) / w ^ 2) :
    Jms * w ^ 2 / (2 * ep * s) - Um - 2 * p = U := by
  subst eJms
  field_simp
  ring

/-- For the current density 2·q0·s·Ns, the internal collector-base voltage given by the Kirk condition is Um. -/
theorem kirk_voltage_at_twice_doping_current (w ep s q0 Um p Ns : ℝ) (hw : 0 < w) (hep : 0 < ep) (hs : 0 < s) (hq0 : 0 < q0)
    (hUm : 0 < Um) (hp : 0 < p) (eNs : Ns = 2 * ep * (Um + p) / (q0 * w ^ 2)) :
    2 * q0 * s * Ns * w ^ 2 / (2 * ep * s) - Um - 2 * p = Um := by
  subst eNs
  field_simp
  ring

end KirkLimitAndCapacitanceOfA
